import Mathlib

/-!
# Phase collapse of a trapped Bose condensate: number-squeezed weights and the atom-number exponent of the collapse time

A zero-temperature Bose condensate is prepared in a superposition of atom numbers n with mean N and standard deviation σ. For large N its phase collapses in the time t_c = ħ/(Uσ), where U = dμ/dN and μ is the chemical potential.

A number-squeezed state is taken with real amplitudes √pₙ, where pₙ ∝ exp(−x²/(2y²)), x = n − N and y = σ. Neighbouring numbers contribute to the condensate amplitude through √(pₙpₙ₊₁) ∝ exp(−(x² + (x+1)²)/(4y²)).

For a repulsive Thomas–Fermi cloud in a fixed three-dimensional trap V = κr^q, with trap exponent q, μ ∝ N^γ with γ = q/(q+3), so U ∝ N^(γ−1). A coherent state has σ = √N, giving t_c ∝ N^(1/2−γ). The theorems are algebraic identities for the exponents of √(pₙpₙ₊₁) and t_c.
-/

open Real

namespace PhaseCollapseOfATrappedBose

/-- For positive x and y, the exponent −(x² + (x+1)²)/(4y²) of √(pₙpₙ₊₁) equals −(x + 1/2)²/(2y²), the exponent of a Gaussian of the same width y displaced by half an atom, minus the constant 1/(8y²). -/
theorem neighbour_weight_exponent_completed_square (x y : ℝ) (hx : 0 < x) (hy : 0 < y) :
    (-(x ^ 2 + (x + 1) ^ 2)) / (4 * y ^ 2) = (-(x + 1 / 2) ^ 2) / (2 * y ^ 2) - 1 / (8 * y ^ 2) := by
  ring

/-- For a trap exponent q > 0, the power 1/2 − q/(q+3) of the atom number in the collapse time of a coherent state equals (3 − q)/(2q + 6). -/
theorem collapse_time_exponent_in_terms_of_trap_exponent (q : ℝ) (hq : 0 < q) :
    1 / 2 - q / (q + 3) = (3 - q) / (2 * q + 6) := by
  field_simp
  ring

end PhaseCollapseOfATrappedBose
